import Mathlib

/-!
# Stripe domains in a perpendicularly magnetised plate: stray-field harmonics and magnetisation tilt

A plate of thickness t is magnetised along its normal in rigid stripes ±Mₛ of width w, with sharp walls and no applied field (SI units). Odd harmonic n of its surface charge has amplitude mₙ = 4Mₛ/(nπ) and wavenumber kₙ = nπ/w, and contributes μ₀mₙ²(1 − exp(−kₙt))/(4kₙ) to the stray-field energy per area. With ξ = πt/w, this energy, summed and divided by μ₀Mₛ²t, is (4/π²)Σ(1 − exp(−nξ))/(n³ξ). The equilibrium width depends on G(ξ) = Σ(1 − (1 + nξ)exp(−nξ))/n³. Both sums run over odd n.

In the first three theorems v = n. In the first, m = Mₛ and y = w; in the next two, x = ξ.

In the last two, the magnetisation tilts by a small angle y = θ in the in-plane stray field Hₓ. With anisotropy constant K, v = 2K and m = μ₀MₛHₓ > 0, the energy density changes by vy²/2 − my, neglecting exchange.
-/

open Real

namespace StripeDomainsInAPerpendicularlyMagnetised

/-- The factor mₙ²/(4kₙ) in the stray-field energy of harmonic n equals 4Mₛ²w/(π³n³). -/
theorem harmonic_stray_field_energy_prefactor (y m v : ℝ) (hy : 0 < y) (hm : 0 < m) (hv : 0 < v) :
    (4 * m / (v * π)) ^ 2 / (4 * (v * π / y)) = 4 * m ^ 2 * y / (π ^ 3 * v ^ 3) := by
  field_simp

/-- The term (1 − exp(−nξ))/(n³ξ) of the reduced stray-field energy has ξ-derivative −(1 − (1 + nξ)exp(−nξ))/(n³ξ²), which is the corresponding term of G times −1/ξ². -/
theorem deriv_reduced_stray_field_energy_term (x v : ℝ) (hx : 0 < x) (hv : 0 < v) :
    deriv (fun x ↦ (1 - exp ((-v) * x)) / (v ^ 3 * x)) x = (-(1 - (1 + v * x) * exp ((-v) * x))) / (v ^ 3 * x ^ 2) := by
  have hder : HasDerivAt (fun x ↦ (1 - exp ((-v) * x)) / (v ^ 3 * x)) _ x :=
    (((hasDerivAt_id' _).const_mul (-v)).exp.const_sub 1).fun_div ((hasDerivAt_id' _).const_mul (v ^ 3)) (by positivity)
  rw [hder.deriv]
  field_simp
  ring

/-- The term (1 − (1 + nξ)exp(−nξ))/n³ of G has ξ-derivative ξ·exp(−nξ)/n. -/
theorem deriv_equilibrium_sum_term (x v : ℝ) (hx : 0 < x) (hv : 0 < v) :
    deriv (fun x ↦ (1 - (1 + v * x) * exp ((-v) * x)) / v ^ 3) x = x * exp ((-v) * x) / v := by
  have hder : HasDerivAt (fun x ↦ (1 - (1 + v * x) * exp ((-v) * x)) / v ^ 3) _ x :=
    (((((hasDerivAt_id' _).const_mul v).const_add 1).fun_mul ((hasDerivAt_id' _).const_mul (-v)).exp).const_sub 1).div_const (v ^ 3)
  rw [hder.deriv]
  field_simp
  ring

/-- The energy density Kθ² − μ₀MₛHₓθ of the tilt is stationary at θ = μ₀MₛHₓ/(2K). -/
theorem tilt_energy_stationary_angle (m v : ℝ) (hm : 0 < m) (hv : 0 < v) :
    deriv (fun y ↦ v * y ^ 2 / 2 - m * y) (m / v) = 0 := by
  have hder : HasDerivAt (fun y ↦ v * y ^ 2 / 2 - m * y) _ (m / v) :=
    ((((hasDerivAt_id' _).fun_pow 2).const_mul v).div_const 2).fun_sub ((hasDerivAt_id' _).const_mul m)
  rw [hder.deriv]
  grind

/-- At θ = μ₀MₛHₓ/(2K), the energy density Kθ² − μ₀MₛHₓθ of the tilt equals −(μ₀MₛHₓ)²/(4K). -/
theorem tilt_energy_at_stationary_angle (m v : ℝ) (hm : 0 < m) (hv : 0 < v) :
    v * (m / v) ^ 2 / 2 - m * (m / v) = (-m ^ 2) / (2 * v) := by
  field_simp
  ring

end StripeDomainsInAPerpendicularlyMagnetised
